import Mathlib

/-!
# Response of GaAs(001) growth to gallium flux, As₄ cracking and temperature

GaAs(001) grows from Ga and As₄ or As₂ beams. Fluxes are per site, all Ga sticks, and adsorbed arsenic is stationary. Each arsenic molecule supplies on average at most two atoms. In a mean-field model of Ga-limited growth, the coverage of unreacted Ga is θ = √(gq·kapq)/(2fq−gq). Here gq is the Ga flux, fq the molecular As₄ flux, and kapq = 1/(kτ²), with As₄ pair-reaction constant k and residence time τ.

For cracking, fq is the original As₄ flux and uq the fraction split into As₂. For As₂, kq is the reaction rate constant, tq the residence time, nq the adsorbed molecules per site, and th is θ.

For heating, zq is the temperature and uq = (2E_d−E_r)/k_B, where E_d and E_r are the Arrhenius energies of As₄ desorption and reaction and k_B is Boltzmann's constant, so kapq ∝ exp(−uq/zq).
-/

open Real

namespace ResponseOfGaasGrowthToGallium

/-- At fixed fq and kapq, with 2fq ≠ gq, the logarithmic derivative of the Ga coverage θ = √(gq·kapq)/(2fq − gq) with respect to the Ga flux is (gq/θ)·∂θ/∂gq = 1/2 + gq/(2fq − gq). -/
theorem log_sensitivity_of_coverage_to_gallium_flux (fq gq kapq : ℝ) (hfq : 0 < fq) (hgq : 0 < gq) (hkapq : 0 < kapq)
    (hne : √(gq * kapq) / (2 * fq - gq) ≠ 0) (hne1 : 2 * fq - gq ≠ 0) :
    gq * deriv (fun gq ↦ √(gq * kapq) / (2 * fq - gq)) gq / (√(gq * kapq) / (2 * fq - gq)) = 1 / 2 + gq / (2 * fq - gq) := by
  have hder : HasDerivAt (fun gq ↦ √(gq * kapq) / (2 * fq - gq)) _ gq :=
    (((hasDerivAt_id' _).mul_const kapq).sqrt (by positivity)).fun_div ((hasDerivAt_id' _).const_sub (2 * fq)) hne1
  rw [hder.deriv]
  field_simp
  rw [Real.sq_sqrt (by positivity)]
  ring

/-- For a partly cracked beam with As₄ flux (1 − uq)·fq and As₂ flux 2·uq·fq, twice the total molecular flux, which is the ceiling on the growth rate, equals 2(1 + uq)·fq. -/
theorem growth_ceiling_of_partly_cracked_beam (fq uq : ℝ) (hfq : 0 < fq) (huq : 0 < uq) :
    2 * ((1 - uq) * fq + 2 * uq * fq) = 2 * (1 + uq) * fq := by
  ring

/-- If adsorbed As₂ reacts at the rate kq·th²·nq and desorbs at the rate nq/tq, the fraction that reacts is th²/(th² + ε), with ε = 1/(kq·tq). -/
theorem as2_incorporation_fraction_in_terms_of_coverage (kq tq nq th : ℝ) (hkq : 0 < kq) (htq : 0 < tq) (hnq : 0 < nq) (hth : 0 < th) :
    kq * th ^ 2 * nq / (nq / tq + kq * th ^ 2 * nq) = th ^ 2 / (th ^ 2 + 1 / (kq * tq)) := by
  field_simp
  ring

/-- For uq > 0, the logarithm of √(exp(−uq/zq)), the temperature-dependent factor of the Ga coverage in Ga-limited growth, has the derivative uq/(2zq²) with respect to the temperature zq. -/
theorem temperature_derivative_of_log_coverage_factor (uq zq : ℝ) (huq : 0 < uq) (hzq : 0 < zq) :
    deriv (fun zq ↦ log (√(exp ((-uq) / zq)))) zq = uq / (2 * zq ^ 2) := by
  have hder : HasDerivAt (fun zq ↦ log (√(exp ((-uq) / zq)))) _ zq :=
    (((hasDerivAt_const _ (-uq)).fun_div (hasDerivAt_id' _) (by positivity)).exp.sqrt (by positivity)).log (by positivity)
  rw [hder.deriv]
  field_simp
  rw [Real.sq_sqrt (by positivity)]
  ring

end ResponseOfGaasGrowthToGallium
